import Mathlib

/-!
# π orbitals of a homonuclear diatomic molecule: energies and overlap populations

Two π orbitals of a homonuclear diatomic molecule, such as B₂, are formed as the sum and the difference of two normalised real 2pₓ functions χA and χB, one on each atom. H is a real, Hermitian, effective one-electron Hamiltonian with the symmetry of the molecule.

The symbol s is the overlap ⟨χA|χB⟩, with 0 < s < 1 for separated nuclei; al is the common diagonal element ⟨χA|H|χA⟩ = ⟨χB|H|χB⟩; be is the off-diagonal element ⟨χA|H|χB⟩.

The following expressions are taken as given. The orbital πu, proportional to χA + χB, has energy (al + be)/(1 + s) and Mulliken overlap population s/(1 + s) per electron. The orbital πg, proportional to χA − χB, has energy (al − be)/(1 − s) and overlap population −s/(1 − s) per electron. The theorems are algebraic identities for these expressions.
-/

open Real

namespace OrbitalsOfAHomonuclearDiatomicMolecule

/-- For s > 0, the πu energy (al + be)/(1 + s) equals al plus the shift (be − al·s)/(1 + s). -/
theorem pi_u_energy_as_shift_from_diagonal_element (s al be : ℝ) (hs : 0 < s) :
    (al + be) / (1 + s) = al + (be - al * s) / (1 + s) := by
  field_simp
  ring

/-- For s > 0 and s ≠ 1, the πg energy (al − be)/(1 − s) equals al minus (be − al·s)/(1 − s). -/
theorem pi_g_energy_as_shift_from_diagonal_element (s al be : ℝ) (hs : 0 < s) (hne : 1 - s ≠ 0) :
    (al - be) / (1 - s) = al - (be - al * s) / (1 - s) := by
  field_simp
  ring

/-- For s > 0 and s ≠ 1, the overlap populations s/(1 + s) of one πu electron and −s/(1 − s) of one πg electron add up to −2s²/(1 − s²). -/
theorem sum_of_pi_u_and_pi_g_overlap_populations (s : ℝ) (hs : 0 < s) (hne : 1 - s ≠ 0) (hne1 : 1 - s ^ 2 ≠ 0) :
    s / (1 + s) - s / (1 - s) = (-2) * s ^ 2 / (1 - s ^ 2) := by
  field_simp
  ring

/-- For s > 0 and s ≠ 1, the sum of the πu and πg orbital energies, measured from 2·al, equals −2s(be − al·s)/(1 − s²). -/
theorem sum_of_pi_u_and_pi_g_energy_shifts (s al be : ℝ) (hs : 0 < s) (hne : 1 - s ≠ 0) (hne1 : 1 - s ^ 2 ≠ 0) :
    (al + be) / (1 + s) + (al - be) / (1 - s) - 2 * al = (-2) * s * (be - al * s) / (1 - s ^ 2) := by
  field_simp
  ring

end OrbitalsOfAHomonuclearDiatomicMolecule
